import Mathlib

/-!
# Shift of a DRAM bitline signal by a plate-voltage rise

In a one-transistor DRAM cell, the storage node is written to potential Vw and isolated without leakage. The plate then rises from VP by dV, and an ideal switch connects the node to a floating bitline precharged to Vq. In the late case, the plate rises only after connection. The capacitances are constant: Cs between node and plate, Cp between node and surroundings at fixed potential Up, Cb between bitline and surroundings at fixed potential Ub. Vh is the potential of the isolated node after the rise. The signal sig is the settled bitline potential minus Vq; snull and sone are the signals of a stored 0 and 1, written at Vq − Hs and Vq + Hs. The variable x is the potential in the charge balance or, in the late case, the common potential change of node and bitline.
-/

open Real

namespace ShiftOfADramBitlineSignal

/-- Solving the linear charge balance of the isolated node, as minus its value at zero potential divided by its slope, gives the node potential Vw + dV·Cs/(Cs + Cp) after the plate rise. -/
theorem isolated_node_potential_from_charge_balance (Cs Cp Vw VP Up dV x Vh : ℝ) (hCs : 0 < Cs) (hCp : 0 < Cp) (hVw : 0 < Vw) (hVP : 0 < VP)
    (hUp : 0 < Up) (hdV : 0 < dV) (hx : 0 < x)
    (hne : deriv (fun x ↦ Cs * (x - VP - dV) + Cp * (x - Up) - (Cs * (Vw - VP) + Cp * (Vw - Up))) x ≠ 0)
    (eVh : Vh = Vw + dV * Cs / (Cs + Cp)) :
    (-(Cs * (0 - VP - dV) + Cp * (0 - Up) - (Cs * (Vw - VP) + Cp * (Vw - Up)))) / deriv (fun x ↦ Cs * (x - VP - dV) + Cp * (x - Up) - (Cs * (Vw - VP) + Cp * (Vw - Up))) x = Vh := by
  subst eVh
  have hder : HasDerivAt (fun x ↦ Cs * (x - VP - dV) + Cp * (x - Up) - (Cs * (Vw - VP) + Cp * (Vw - Up))) _ x :=
    (((((hasDerivAt_id' _).sub_const VP).sub_const dV).const_mul Cs).fun_add (((hasDerivAt_id' _).sub_const Up).const_mul Cp)).sub_const (Cs * (Vw - VP) + Cp * (Vw - Up))
  rw [hder.deriv]
  field_simp
  ring

/-- Solving the linear charge balance of the connected node and bitline in the same way, and subtracting the precharge potential Vq, gives the signal ((Cs + Cp)·(Vw − Vq) + Cs·dV)/(Cs + Cp + Cb). -/
theorem bitline_signal_from_charge_balance (Cs Cp Cb Vw VP Up Ub Vq dV x sig : ℝ) (hCs : 0 < Cs) (hCp : 0 < Cp) (hCb : 0 < Cb)
    (hVw : 0 < Vw) (hVP : 0 < VP) (hUp : 0 < Up) (hUb : 0 < Ub) (hVq : 0 < Vq) (hdV : 0 < dV)
    (hx : 0 < x)
    (hne : deriv (fun x ↦ Cs * (x - VP - dV) + Cp * (x - Up) + Cb * (x - Ub) - (Cs * (Vw - VP) + Cp * (Vw - Up)) - Cb * (Vq - Ub)) x ≠ 0)
    (esig : sig = ((Cs + Cp) * (Vw - Vq) + Cs * dV) / (Cs + Cp + Cb)) :
    (-(Cs * (0 - VP - dV) + Cp * (0 - Up) + Cb * (0 - Ub) - (Cs * (Vw - VP) + Cp * (Vw - Up)) - Cb * (Vq - Ub))) / deriv (fun x ↦ Cs * (x - VP - dV) + Cp * (x - Up) + Cb * (x - Ub) - (Cs * (Vw - VP) + Cp * (Vw - Up)) - Cb * (Vq - Ub)) x - Vq = sig := by
  subst esig
  have hder : HasDerivAt (fun x ↦ Cs * (x - VP - dV) + Cp * (x - Up) + Cb * (x - Ub) - (Cs * (Vw - VP) + Cp * (Vw - Up)) - Cb * (Vq - Ub)) _ x :=
    (((((((hasDerivAt_id' _).sub_const VP).sub_const dV).const_mul Cs).fun_add (((hasDerivAt_id' _).sub_const Up).const_mul Cp)).fun_add (((hasDerivAt_id' _).sub_const Ub).const_mul Cb)).sub_const (Cs * (Vw - VP) + Cp * (Vw - Up))).sub_const (Cb * (Vq - Ub))
  rw [hder.deriv]
  field_simp
  ring

/-- The signal with the plate rise minus the signal without it is dV·Cs/(Cs + Cp + Cb). -/
theorem signal_shift_due_to_plate_rise (Cs Cp Cb Vw Vq dV sig : ℝ) (hCs : 0 < Cs) (hCp : 0 < Cp) (hCb : 0 < Cb) (hVw : 0 < Vw)
    (hVq : 0 < Vq) (hdV : 0 < dV)
    (esig : sig = ((Cs + Cp) * (Vw - Vq) + Cs * dV) / (Cs + Cp + Cb)) :
    sig - ((Cs + Cp) * (Vw - Vq) + Cs * 0) / (Cs + Cp + Cb) = dV * Cs / (Cs + Cp + Cb) := by
  subst esig
  ring

/-- If the plate rises after node and bitline are connected, solving the linear balance of their charge changes gives a common potential change of dV·Cs/(Cs + Cp + Cb). -/
theorem potential_change_for_late_plate_rise (Cs Cp Cb dV x : ℝ) (hCs : 0 < Cs) (hCp : 0 < Cp) (hCb : 0 < Cb) (hdV : 0 < dV)
    (hx : 0 < x) (hne : deriv (fun x ↦ Cs * (x - dV) + Cp * x + Cb * x) x ≠ 0) :
    (-(Cs * (0 - dV) + Cp * 0 + Cb * 0)) / deriv (fun x ↦ Cs * (x - dV) + Cp * x + Cb * x) x = dV * Cs / (Cs + Cp + Cb) := by
  have hder : HasDerivAt (fun x ↦ Cs * (x - dV) + Cp * x + Cb * x) _ x :=
    ((((hasDerivAt_id' _).sub_const dV).const_mul Cs).fun_add ((hasDerivAt_id' _).const_mul Cp)).fun_add ((hasDerivAt_id' _).const_mul Cb)
  rw [hder.deriv]
  ring

/-- The signal of a stored 1 minus that of a stored 0, both with the same plate rise, is 2·(Cs + Cp)·Hs/(Cs + Cp + Cb). -/
theorem separation_of_one_and_zero_signals (Cs Cp Cb Vq dV Hs snull sone : ℝ) (hCs : 0 < Cs) (hCp : 0 < Cp) (hCb : 0 < Cb)
    (hVq : 0 < Vq) (hdV : 0 < dV) (hHs : 0 < Hs)
    (esnull : snull = ((Cs + Cp) * (Vq - Hs - Vq) + Cs * dV) / (Cs + Cp + Cb))
    (esone : sone = ((Cs + Cp) * (Vq + Hs - Vq) + Cs * dV) / (Cs + Cp + Cb)) :
    sone - snull = 2 * (Cs + Cp) * Hs / (Cs + Cp + Cb) := by
  subst esone esnull
  ring

/-- One minus the ratio of the stored 0's signal with the plate rise to its signal without the rise is Cs·dV/((Cs + Cp)·Hs). -/
theorem relative_reduction_of_zero_signal (Cs Cp Cb Vq dV Hs snull : ℝ) (hCs : 0 < Cs) (hCp : 0 < Cp) (hCb : 0 < Cb) (hVq : 0 < Vq)
    (hdV : 0 < dV) (hHs : 0 < Hs)
    (hne : ((Cs + Cp) * (Vq - Hs - Vq) + Cs * 0) / (Cs + Cp + Cb) ≠ 0)
    (esnull : snull = ((Cs + Cp) * (Vq - Hs - Vq) + Cs * dV) / (Cs + Cp + Cb)) :
    1 - snull / (((Cs + Cp) * (Vq - Hs - Vq) + Cs * 0) / (Cs + Cp + Cb)) = Cs * dV / ((Cs + Cp) * Hs) := by
  subst esnull
  field_simp
  ring

end ShiftOfADramBitlineSignal
